import Mathlib

/-!
# Silane conversion and temperature rise in a polysilicon deposition tube

Silane in an inert carrier gas flows through a hot-wall tube in steady plug flow at constant total pressure. It is consumed only by the surface reaction SiH₄ → Si + 2 H₂, whose rate is proportional to the silane partial pressure, with an Arrhenius rate constant. The feed has silane mole fraction y, and x is the fraction of silane converted at a given position. The position s is the distance from the inlet divided by the load length. D is the silane uptake that the whole load would have at inlet conditions, divided by the molar flow of silane fed in. X is the conversion at the end of the load, and w = RT₀/Eₐ, with gas constant R, absolute inlet temperature T₀ and molar activation energy Eₐ. The formulas with D and w are for a dilute feed.
-/

open Real

namespace SilaneConversionAndTemperatureRiseIn

/-- The moles of silane left at conversion x, divided by the total moles of silane, carrier and hydrogen, give the mole fraction y(1 − x)/(1 + yx). -/
theorem silane_mole_fraction_at_conversion (x y : ℝ) (hx : 0 < x) (hy : 0 < y) (hne : y * (1 - x) + (1 - y) + 2 * y * x ≠ 0) :
    y * (1 - x) / (y * (1 - x) + (1 - y) + 2 * y * x) = y * (1 - x) / (1 + y * x) := by
  ring

/-- In a tube at one temperature, the conversion 1 − exp(−Ds) has the derivative D exp(−Ds) with respect to the position s. -/
theorem deriv_isothermal_conversion (s D : ℝ) (hs : 0 < s) (hD : 0 < D) :
    deriv (fun s ↦ 1 - exp ((-D) * s)) s = D * exp ((-D) * s) := by
  have hder : HasDerivAt (fun s ↦ 1 - exp ((-D) * s)) _ s :=
    ((hasDerivAt_id' _).const_mul (-D)).exp.const_sub 1
  rw [hder.deriv]
  ring

/-- The temperature rise from inlet to outlet for uniform film growth, divided by T₀, has the derivative w with respect to the final conversion X at X = 0. -/
theorem deriv_relative_temperature_rise_at_zero_conversion (w : ℝ) (hw : 0 < w) (hne : 1 + w * log (1 - 0) ≠ 0) :
    deriv (fun X ↦ (-w) * log (1 - X) / (1 + w * log (1 - X))) 0 = w := by
  have hder : HasDerivAt (fun X ↦ (-w) * log (1 - X) / (1 + w * log (1 - X))) _ 0 :=
    ((((hasDerivAt_id' _).const_sub 1).log (by positivity)).const_mul (-w)).fun_div (((((hasDerivAt_id' _).const_sub 1).log (by positivity)).const_mul w).const_add 1) (by positivity)
  rw [hder.deriv]
  norm_num

end SilaneConversionAndTemperatureRiseIn
